import Mathlib

/-!
# Junction-to-lid characterization parameter of a processor with two heat paths

A lidded processor in the steady state releases all its power at the junction. The heat leaves along two parallel paths to the same ambient temperature, one through the lid top and one through the board. The thermal resistances are positive and independent of temperature: rjc from junction to lid top, rca from lid top to ambient, rjb from junction to board, and rba from board to ambient. The characterization parameter psif is the temperature difference between junction and lid top divided by the total power. In this model it equals rjc · (rjb + rba)/(rjc + rca + rjb + rba). The resistance rjc is also the value this quotient takes when all the power is made to leave through the lid top.
-/

open Real

namespace JunctionToLidCharacterizationParameterOf

/-- The junction-to-lid resistance minus the characterization parameter equals rjc · (rjc + rca)/(rjc + rca + rjb + rba). -/
theorem junction_to_lid_resistance_sub_characterization_parameter (rjc rjb rca rba psif : ℝ) (hrjc : 0 < rjc) (hrjb : 0 < rjb) (hrca : 0 < rca)
    (hrba : 0 < rba) (epsif : psif = rjc * (rjb + rba) / (rjc + rca + rjb + rba)) :
    rjc - psif = rjc * (rjc + rca) / (rjc + rca + rjb + rba) := by
  subst epsif
  field_simp
  ring

/-- The derivative of the characterization parameter with respect to the lid-to-ambient resistance rca, with the other three resistances held fixed, is −rjc · (rjb + rba)/(rjc + rca + rjb + rba)². -/
theorem deriv_characterization_parameter_wrt_lid_to_ambient_resistance (rjc rjb rca rba : ℝ) (hrjc : 0 < rjc) (hrjb : 0 < rjb) (hrca : 0 < rca) (hrba : 0 < rba) :
    deriv (fun rca ↦ rjc * (rjb + rba) / (rjc + rca + rjb + rba)) rca = (-rjc) * (rjb + rba) / (rjc + rca + rjb + rba) ^ 2 := by
  have hder : HasDerivAt (fun rca ↦ rjc * (rjb + rba) / (rjc + rca + rjb + rba)) _ rca :=
    (hasDerivAt_const _ (rjc * (rjb + rba))).fun_div ((((hasDerivAt_id' _).const_add rjc).add_const rjb).add_const rba) (by positivity)
  rw [hder.deriv]
  ring

end JunctionToLidCharacterizationParameterOf
